import Mathlib

/-!
# Apparent trap energy from an Arrhenius plot that ignores self-heating

A trap of activation energy Ea emits electrons at the rate e = A·T²·exp(−Ea/(kT)), where T is the channel temperature, k the Boltzmann constant and A a constant prefactor. Self-heating keeps the channel above the stage temperature T0: T = T0 + d, with d the same at every stage temperature. The Arrhenius plot nevertheless shows ln(e/T0²) against 1/T0. Its local slope times −k is the apparent energy Eloc; this equals k·T0² times the derivative of the ordinate with respect to T0. The symbol yy is the ordinate minus ln A, that is ln(e/(A·T0²)).

Where the self-heating varies with the stage temperature, it is c0 + s·T0 with constants c0 and s, and Tl is the channel temperature. The symbol fstar is a particular value of the derivative of the channel temperature with respect to T0.
-/

open Real

namespace ApparentTrapEnergyFromAnArrhenius

/-- For constant self-heating d, the local slope of ln(e/T0²) against 1/T0, times −k, is Ea·(T0/(T0 + d))² + 2k·T0·(T0/(T0 + d) − 1). -/
theorem apparent_energy_from_arrhenius_slope (T0 d Ea k A Eloc : ℝ) (hT0 : 0 < T0) (hd : 0 < d) (hEa : 0 < Ea) (hk : 0 < k)
    (hA : 0 < A) (eEloc : Eloc = Ea * (T0 / (T0 + d)) ^ 2 + 2 * k * T0 * (T0 / (T0 + d) - 1)) :
    k * T0 ^ 2 * deriv (fun T0 ↦ log (A * (T0 + d) ^ 2 * exp ((-Ea) / (k * (T0 + d))) / T0 ^ 2)) T0 = Eloc := by
  subst eEloc
  have hder : HasDerivAt (fun T0 ↦ log (A * (T0 + d) ^ 2 * exp ((-Ea) / (k * (T0 + d))) / T0 ^ 2)) _ T0 :=
    ((((((hasDerivAt_id' _).add_const d).fun_pow 2).const_mul A).fun_mul ((hasDerivAt_const _ (-Ea)).fun_div (((hasDerivAt_id' _).add_const d).const_mul k) (by positivity)).exp).fun_div ((hasDerivAt_id' _).fun_pow 2) (by positivity)).log (by positivity)
  rw [hder.deriv]
  field_simp
  ring

/-- If ln(e/T0²), with T0 = T − d, is plotted against the reciprocal channel temperature 1/T, the local slope times −k is Ea − 2k·T·d/(T − d). -/
theorem apparent_energy_with_only_ordinate_wrong (d Ea k T : ℝ) (hd : 0 < d) (hEa : 0 < Ea) (hk : 0 < k) (hT : 0 < T) (hne : T - d ≠ 0) :
    k * T ^ 2 * deriv (fun T ↦ 2 * log (T / (T - d)) - Ea / (k * T)) T = Ea - 2 * k * T * d / (T - d) := by
  have hder : HasDerivAt (fun T ↦ 2 * log (T / (T - d)) - Ea / (k * T)) _ T :=
    ((((hasDerivAt_id' _).fun_div ((hasDerivAt_id' _).sub_const d) hne).log (by positivity)).const_mul 2).fun_sub ((hasDerivAt_const _ Ea).fun_div ((hasDerivAt_id' _).const_mul k) (by positivity))
  rw [hder.deriv]
  field_simp
  ring

/-- At fixed stage temperature, the derivative of the apparent energy with respect to the self-heating d is −2(Ea + k·T0)/T0 at d = 0. -/
theorem apparent_energy_deriv_at_zero_self_heating (T0 Ea k : ℝ) (hT0 : 0 < T0) (hEa : 0 < Ea) (hk : 0 < k) (hne : T0 + 0 ≠ 0) :
    deriv (fun d ↦ Ea * (T0 / (T0 + d)) ^ 2 + 2 * k * T0 * (T0 / (T0 + d) - 1)) 0 = (-2) * (Ea + k * T0) / T0 := by
  have hder : HasDerivAt (fun d ↦ Ea * (T0 / (T0 + d)) ^ 2 + 2 * k * T0 * (T0 / (T0 + d) - 1)) _ 0 :=
    ((((hasDerivAt_const _ T0).fun_div ((hasDerivAt_id' _).const_add T0) (by positivity)).fun_pow 2).const_mul Ea).fun_add ((((hasDerivAt_const _ T0).fun_div ((hasDerivAt_id' _).const_add T0) (by positivity)).sub_const 1).const_mul (2 * k * T0))
  rw [hder.deriv]
  grind

/-- At constant self-heating d, the derivative of the apparent energy with respect to the stage temperature is 2d/(T0 + d)² · (Ea·T0/(T0 + d) − k·d). -/
theorem apparent_energy_deriv_stage_temperature (T0 d Ea k : ℝ) (hT0 : 0 < T0) (hd : 0 < d) (hEa : 0 < Ea) (hk : 0 < k) :
    deriv (fun T0 ↦ Ea * (T0 / (T0 + d)) ^ 2 + 2 * k * T0 * (T0 / (T0 + d) - 1)) T0 = 2 * d / (T0 + d) ^ 2 * (Ea * T0 / (T0 + d) - k * d) := by
  have hder : HasDerivAt (fun T0 ↦ Ea * (T0 / (T0 + d)) ^ 2 + 2 * k * T0 * (T0 / (T0 + d) - 1)) _ T0 :=
    ((((hasDerivAt_id' _).fun_div ((hasDerivAt_id' _).add_const d) (by positivity)).fun_pow 2).const_mul Ea).fun_add (((hasDerivAt_id' _).const_mul (2 * k)).fun_mul (((hasDerivAt_id' _).fun_div ((hasDerivAt_id' _).add_const d) (by positivity)).sub_const 1))
  rw [hder.deriv]
  grind

/-- The tangent to the plot at T0, extended to 1/T0 = 0, has an intercept that differs from ln A by 2·ln((T0 + d)/T0) − d/(T0 + d) · (Ea/(k(T0 + d)) + 2). -/
theorem tangent_intercept_error (T0 d Ea k Eloc yy : ℝ) (hT0 : 0 < T0) (hd : 0 < d) (hEa : 0 < Ea) (hk : 0 < k)
    (eEloc : Eloc = Ea * (T0 / (T0 + d)) ^ 2 + 2 * k * T0 * (T0 / (T0 + d) - 1))
    (eyy : yy = 2 * log ((T0 + d) / T0) - Ea / (k * (T0 + d))) :
    yy + Eloc / (k * T0) = 2 * log ((T0 + d) / T0) - d / (T0 + d) * (Ea / (k * (T0 + d)) + 2) := by
  subst eyy eEloc
  field_simp
  ring

/-- The true activation energy is recovered from the apparent one as Ea = ((T0 + d)/T0)²·Eloc + 2k(T0 + d)·d/T0. -/
theorem true_energy_from_apparent_energy (T0 d Ea k Eloc : ℝ) (hT0 : 0 < T0) (hd : 0 < d) (hEa : 0 < Ea) (hk : 0 < k)
    (eEloc : Eloc = Ea * (T0 / (T0 + d)) ^ 2 + 2 * k * T0 * (T0 / (T0 + d) - 1)) :
    ((T0 + d) / T0) ^ 2 * Eloc + 2 * k * (T0 + d) * d / T0 = Ea := by
  subst eEloc
  field_simp
  ring

/-- For the self-heating c0 + s·T0, the local slope of ln(e/T0²) against 1/T0, times −k, is (1 + s)(Ea·T0²/Tl² + 2k·T0²/Tl) − 2k·T0. -/
theorem apparent_energy_for_linearly_varying_self_heating (T0 Ea k s c0 Tl : ℝ) (hT0 : 0 < T0) (hEa : 0 < Ea) (hk : 0 < k) (hs : 0 < s)
    (hc0 : 0 < c0) (eTl : Tl = T0 + c0 + s * T0) :
    k * T0 ^ 2 * deriv (fun T0 ↦ 2 * log ((T0 + c0 + s * T0) / T0) - Ea / (k * (T0 + c0 + s * T0))) T0 = (1 + s) * (Ea * T0 ^ 2 / Tl ^ 2 + 2 * k * T0 ^ 2 / Tl) - 2 * k * T0 := by
  subst eTl
  have hder : HasDerivAt (fun T0 ↦ 2 * log ((T0 + c0 + s * T0) / T0) - Ea / (k * (T0 + c0 + s * T0))) _ T0 :=
    ((((((hasDerivAt_id' _).add_const c0).fun_add ((hasDerivAt_id' _).const_mul s)).fun_div (hasDerivAt_id' _) (by positivity)).log (by positivity)).const_mul 2).fun_sub ((hasDerivAt_const _ Ea).fun_div ((((hasDerivAt_id' _).add_const c0).fun_add ((hasDerivAt_id' _).const_mul s)).const_mul k) (by positivity))
  rw [hder.deriv]
  field_simp
  ring

/-- If the derivative of the channel temperature with respect to the stage temperature is fstar = (T/T0)²(Ea + 2k·T0)/(Ea + 2k·T), the expression for the apparent energy equals the true energy Ea. -/
theorem apparent_energy_eq_true_energy_at_fstar (T0 Ea k T fstar : ℝ) (hT0 : 0 < T0) (hEa : 0 < Ea) (hk : 0 < k) (hT : 0 < T)
    (efstar : fstar = (T / T0) ^ 2 * (Ea + 2 * k * T0) / (Ea + 2 * k * T)) :
    fstar * (Ea * T0 ^ 2 / T ^ 2 + 2 * k * T0 ^ 2 / T) - 2 * k * T0 = Ea := by
  subst efstar
  field_simp
  ring

end ApparentTrapEnergyFromAnArrhenius
